import Mathlib

/-!
# Spin–rotation coupling from a Legendre transformation about one axis

A rigid molecule rotates classically with angular velocity om about a principal axis with moment of inertia Ia; hb is ħ. Its electrons are assumed to remain in one isolated, orbitally nondegenerate spin multiplet. Only components along this axis are kept, with angular momenta in units of ħ. Sb is the expectation value of the multiplet's effective spin, and Nn is N = J − Sb, where J is the total angular momentum without nuclear spin. Through spin–orbit coupling the electrons carry orbital angular momentum ℓ·Sb and true spin (1 + σ)·Sb; kap is κ = ℓ + σ. The part of the Lagrangian that depends on om is taken to be

𝓛(om) = Ia·om²/2 + hb·om·(1 + kap)·Sb.

Derivatives are with respect to om. Both theorems assume that Ia, hb, Nn, Sb and kap are positive.
-/

open Real

namespace SpinRotationCouplingFromALegendre

/-- At the angular velocity om = hb·(Nn − kap·Sb)/Ia, the momentum d𝓛/d(om) conjugate to the rotation equals hb·(Nn + Sb), the total angular momentum ħJ about the axis. -/
theorem conjugate_momentum_eq_total_angular_momentum (Ia hb Nn Sb kap : ℝ) (hIa : 0 < Ia) (hhb : 0 < hb) (hNn : 0 < Nn) (hSb : 0 < Sb)
    (hkap : 0 < kap) :
    deriv (fun om ↦ Ia * om ^ 2 / 2 + hb * om * (1 + kap) * Sb) (hb * (Nn - kap * Sb) / Ia) = hb * (Nn + Sb) := by
  have hder : HasDerivAt (fun om ↦ Ia * om ^ 2 / 2 + hb * om * (1 + kap) * Sb) _ (hb * (Nn - kap * Sb) / Ia) :=
    ((((hasDerivAt_id' _).fun_pow 2).const_mul Ia).div_const 2).fun_add ((((hasDerivAt_id' _).const_mul hb).mul_const (1 + kap)).mul_const Sb)
  rw [hder.deriv]
  grind

/-- At the angular velocity om = hb·(Nn − kap·Sb)/Ia, the Legendre transform om·d𝓛/d(om) − 𝓛 equals B·(Nn − kap·Sb)², where B = hb²/(2·Ia) is the rotational constant. -/
theorem legendre_transform_eq_rotational_energy (Ia hb Nn Sb kap : ℝ) (hIa : 0 < Ia) (hhb : 0 < hb) (hNn : 0 < Nn) (hSb : 0 < Sb)
    (hkap : 0 < kap) :
    hb * (Nn - kap * Sb) / Ia * deriv (fun om ↦ Ia * om ^ 2 / 2 + hb * om * (1 + kap) * Sb) (hb * (Nn - kap * Sb) / Ia) - (Ia * (hb * (Nn - kap * Sb) / Ia) ^ 2 / 2 + hb * (hb * (Nn - kap * Sb) / Ia) * (1 + kap) * Sb) = hb ^ 2 / (2 * Ia) * (Nn - kap * Sb) ^ 2 := by
  have hder : HasDerivAt (fun om ↦ Ia * om ^ 2 / 2 + hb * om * (1 + kap) * Sb) _ (hb * (Nn - kap * Sb) / Ia) :=
    ((((hasDerivAt_id' _).fun_pow 2).const_mul Ia).div_const 2).fun_add ((((hasDerivAt_id' _).const_mul hb).mul_const (1 + kap)).mul_const Sb)
  rw [hder.deriv]
  grind

end SpinRotationCouplingFromALegendre
